import Mathlib

/-!
# The Fang–Howard form factor and Hartree energy: calculus and algebra steps

Electrons at an AlGaN/GaN interface share the Fang–Howard envelope ψ(z) ∝ z·exp(−bz/2). Here z is the depth into the GaN, b > 0 is an inverse length, and the barrier z < 0 is impenetrable. The depth has probability density w(z) = (b³/2)·z²·exp(−bz).

With one permittivity ε on both sides and elementary charge e, the bare Coulomb interaction at an in-plane wave-vector transfer of magnitude q is e²G(q)/(2εq). The form factor G(q) averages exp(−qu) over the separation u = |z₁ − z₂| of two independent depths.

For sheet density nₛ, neutralised by uniform fixed charge at z ≤ 0, the Hartree electrostatic energy per electron is (e²nₛ/ε)·(⟨z⟩ − ⟨u⟩/2)/2, up to a constant independent of b. The integrals giving ⟨z⟩ = 3/b, ⟨u⟩ = 15/(8b) and the three-term expression for G are taken as given.
-/

open Real

namespace TheFangHowardFormFactorAnd

/-- For b > 0 and z > 0, the derivative with respect to z of z²·exp(−bz), the depth density without its factor b³/2, is z(2 − bz)·exp(−bz). -/
theorem deriv_unnormalised_depth_density (b z : ℝ) (hb : 0 < b) (hz : 0 < z) :
    deriv (fun z ↦ z ^ 2 * exp ((-b) * z)) z = z * (2 - b * z) * exp ((-b) * z) := by
  have hder : HasDerivAt (fun z ↦ z ^ 2 * exp ((-b) * z)) _ z :=
    ((hasDerivAt_id' _).fun_pow 2).fun_mul ((hasDerivAt_id' _).const_mul (-b)).exp
  rw [hder.deriv]
  ring

/-- For b > 0 and q > 0, the three-term expression (b/8)·[3/(b + q) + 3b/(b + q)² + 2b²/(b + q)³] for the form factor equals b(8b² + 9bq + 3q²)/(8(b + q)³). -/
theorem form_factor_over_common_denominator (b q : ℝ) (hb : 0 < b) (hq : 0 < q) :
    b / 8 * (3 / (b + q) + 3 * b / (b + q) ^ 2 + 2 * b ^ 2 / (b + q) ^ 3) = b * (8 * b ^ 2 + 9 * b * q + 3 * q ^ 2) / (8 * (b + q) ^ 3) := by
  field_simp
  ring

/-- For b > 0, half the difference between the mean depth 3/b and half the mean separation, 15/(16b), equals 33/(32b). This is the factor multiplying e²nₛ/ε in the electrostatic energy per electron. -/
theorem hartree_energy_terms_combine (b : ℝ) (hb : 0 < b) :
    (3 / b - 15 / (16 * b)) / 2 = 33 / (32 * b) := by
  ring

end TheFangHowardFormFactorAnd
